import Mathlib

/-!
# Misorientation and detuning around a screw dislocation in X-ray topography

A crystal plate diffracts X-rays in symmetric Laue geometry. The x axis lies along the diffraction vector h and the z axis along the inward surface normal. A straight screw dislocation with Burgers vector b runs along x; y and z are measured from its line. The premise is Volterra's displacement field uₓ = d (h·b) φ/(2π), with azimuth φ = arctan(z/y). Since uₓ does not depend on x, the local departure from the Bragg angle is δθ = ∂uₓ/∂z to first order in the displacement gradients.

In the theorems, dd is the spacing d = 1/|h| of the reflecting planes, nn is h·b, LL is the extinction length Λ₀, and dth is δθ, taken as this derivative with respect to z. The quantity LL * dth / dd is the dimensionless detuning η = Λ₀ δθ/d. The variables y, z, nn, dd and LL are assumed positive.
-/

open Real

namespace MisorientationAndDetuningAroundAScrew

/-- For y > 0 and z > 0, the misorientation δθ, the z derivative of the screw displacement d (h·b) arctan(z/y)/(2π), equals d (h·b) y/(2π(y² + z²)). -/
theorem screw_dislocation_misorientation (y z nn dd dth : ℝ) (hy : 0 < y) (hz : 0 < z) (hnn : 0 < nn) (hdd : 0 < dd)
    (edth : dth = deriv (fun z ↦ dd * nn * arctan (z / y) / (2 * π)) z) :
    dth = dd * nn * y / (2 * π * (y ^ 2 + z ^ 2)) := by
  subst edth
  have hder : HasDerivAt (fun z ↦ dd * nn * arctan (z / y) / (2 * π)) _ z :=
    (((hasDerivAt_id' _).div_const y).arctan.const_mul (dd * nn)).div_const (2 * π)
  rw [hder.deriv]
  field_simp

/-- For y > 0 and z > 0, the detuning Λ₀ δθ/d, with δθ the z derivative of the screw displacement, equals (h·b) Λ₀ y/(2π(y² + z²)). -/
theorem screw_dislocation_detuning (y z nn LL dd dth : ℝ) (hy : 0 < y) (hz : 0 < z) (hnn : 0 < nn) (hLL : 0 < LL)
    (hdd : 0 < dd) (edth : dth = deriv (fun z ↦ dd * nn * arctan (z / y) / (2 * π)) z) :
    LL * dth / dd = nn * LL * y / (2 * π * (y ^ 2 + z ^ 2)) := by
  subst edth
  have hder : HasDerivAt (fun z ↦ dd * nn * arctan (z / y) / (2 * π)) _ z :=
    (((hasDerivAt_id' _).div_const y).arctan.const_mul (dd * nn)).div_const (2 * π)
  rw [hder.deriv]
  field_simp

end MisorientationAndDetuningAroundAScrew
